import Mathlib

/-!
# Afterpulse charge in a recharging silicon photomultiplier cell

A silicon photomultiplier cell is modelled as a junction of constant capacitance, fed by an ideal supply through a quench resistor. A primary avalanche discharges the overvoltage to zero and leaves one carrier in a trap. No other avalanche occurs before the carrier's release.

t is the time since the primary avalanche, R the recharge time constant (quench resistance times capacitance), and T the mean release time of the trap, which empties at the constant rate 1/T. The recovered fraction of the overvoltage is r(t) = 1 − exp(−t/R).

The trigger probability of the released carrier and the charge of an afterpulse are both taken proportional to r. The mean afterpulse charge per released carrier, relative to its fully recovered value, is therefore the mean of r² over release times. In it, exp(−t/R) has the mean R/(R + T) and exp(−2t/R) the mean R/(R + 2T).
-/

open Real

namespace AfterpulseChargeInARechargingSilicon

/-- The recovered fraction r(t) = 1 − exp(−t/R) satisfies the recharge equation R · dr/dt = 1 − r. -/
theorem recovered_fraction_satisfies_recharge_equation (t R : ℝ) (ht : 0 < t) (hR : 0 < R) :
    R * deriv (fun t ↦ 1 - exp ((-t) / R)) t = 1 - (1 - exp ((-t) / R)) := by
  have hder : HasDerivAt (fun t ↦ 1 - exp ((-t) / R)) _ t :=
    ((hasDerivAt_id' _).fun_neg.div_const R).exp.const_sub 1
  rw [hder.deriv]
  field_simp
  ring

/-- The relative mean afterpulse charge, written as the sum of the averaged terms of r², equals 2T²/((T + R)(2T + R)). -/
theorem relative_afterpulse_charge_closed_form (T R : ℝ) (hT : 0 < T) (hR : 0 < R) :
    1 - 2 * R / (R + T) + R / (R + 2 * T) = 2 * T ^ 2 / ((T + R) * (2 * T + R)) := by
  field_simp
  ring

/-- The relative mean afterpulse charge minus the square of the mean recovered fraction T/(T + R) equals T²R/((T + R)²(2T + R)). -/
theorem relative_afterpulse_charge_sub_sq_mean_recovery (T R : ℝ) (hT : 0 < T) (hR : 0 < R) :
    2 * T ^ 2 / ((T + R) * (2 * T + R)) - (T / (T + R)) ^ 2 = T ^ 2 * R / ((T + R) ^ 2 * (2 * T + R)) := by
  field_simp
  ring

end AfterpulseChargeInARechargingSilicon
